import Mathlib

/-!
# Composition change of a binary alloy surface layer under ion bombardment

An ion beam sputters a target of atoms A and B and mixes a surface layer of constant thickness and atomic density. The layer is well mixed and takes in atoms only from the bulk, as the target recedes. Ions are not retained, and sputtered atoms do not return.

One ion removes on average ya atoms of A and yb atoms of B per unit surface fraction; both yields are constant. xa is the bulk fraction of A, nd the number of layer atoms per unit area, and P the fluence. The A fraction of the layer is c0 at zero fluence, cg at P and cinf in the steady state. K is ya (1 − xa) + yb xa.

For c0 = xa, Rs is the Laplace transform, from fluence to s, of the bulk atoms entering per unit fluence, divided by nd. Here a = ya/nd, b = yb/nd and k = K/nd.
-/

open Real

namespace CompositionChangeOfABinaryAlloy

/-- The A fraction that relaxes exponentially from c0 to cinf satisfies the balance of A atoms in the layer: their change per unit fluence is the intake from the bulk minus the sputtering loss. -/
theorem exponential_layer_fraction_satisfies_balance (ya yb xa nd P c0 K cinf cg : ℝ) (hya : 0 < ya) (hyb : 0 < yb) (hxa : 0 < xa)
    (hnd : 0 < nd) (hP : 0 < P) (hc0 : 0 < c0) (hne : K ≠ 0)
    (hne1 : ya * (1 - xa) + yb * xa ≠ 0) (eK : K = ya * (1 - xa) + yb * xa)
    (ecinf : cinf = yb * xa / K) (ecg : cg = cinf + (c0 - cinf) * exp ((-K) * P / nd)) :
    nd * deriv (fun P ↦ yb * xa / (ya * (1 - xa) + yb * xa) + (c0 - yb * xa / (ya * (1 - xa) + yb * xa)) * exp ((-(ya * (1 - xa) + yb * xa)) * P / nd)) P = xa * (ya * cg + yb * (1 - cg)) - ya * cg := by
  subst ecg ecinf eK
  have hder : HasDerivAt (fun P ↦ yb * xa / (ya * (1 - xa) + yb * xa) + (c0 - yb * xa / (ya * (1 - xa) + yb * xa)) * exp ((-(ya * (1 - xa) + yb * xa)) * P / nd)) _ P :=
    ((((hasDerivAt_id' _).const_mul (-(ya * (1 - xa) + yb * xa))).div_const nd).exp.const_mul (c0 - yb * xa / (ya * (1 - xa) + yb * xa))).const_add (yb * xa / (ya * (1 - xa) + yb * xa))
  rw [hder.deriv]
  field_simp
  ring

/-- At zero fluence, the exponential expression for the A fraction of the layer equals c0. -/
theorem exponential_layer_fraction_at_zero_fluence (ya yb xa nd c0 : ℝ) (hya : 0 < ya) (hyb : 0 < yb) (hxa : 0 < xa) (hnd : 0 < nd)
    (hc0 : 0 < c0) (hne : ya * (1 - xa) + yb * xa ≠ 0) :
    yb * xa / (ya * (1 - xa) + yb * xa) + (c0 - yb * xa / (ya * (1 - xa) + yb * xa)) * exp ((-(ya * (1 - xa) + yb * xa)) * 0 / nd) = c0 := by
  norm_num

/-- The Laplace transform of the intake, as fixed by the constant number of atoms in the layer, is the sum of a term in 1/s and a term in 1/(s + k). -/
theorem intake_transform_partial_fractions (xa s a b Rs k : ℝ) (hxa : 0 < xa) (hs : 0 < s) (ha : 0 < a) (hb : 0 < b)
    (hne : s * (xa * (s + b) + (1 - xa) * (s + a)) ≠ 0) (hne1 : k ≠ 0) (hne2 : s + k ≠ 0)
    (eRs : Rs = (s + a) * (s + b) / (s * (xa * (s + b) + (1 - xa) * (s + a))) - 1)
    (ek : k = xa * b + (1 - xa) * a) :
    Rs = a * b / k / s + (a + b - k - a * b / k) / (s + k) := by
  subst ek eRs
  grind

/-- The total yield at bulk composition exceeds the steady total yield ya yb / K by xa (1 − xa) (ya − yb)² / K. -/
theorem bulk_composition_minus_steady_total_yield (ya yb xa K : ℝ) (hya : 0 < ya) (hyb : 0 < yb) (hxa : 0 < xa) (hne : K ≠ 0)
    (eK : K = ya * (1 - xa) + yb * xa) :
    ya * xa + yb * (1 - xa) - ya * yb / K = xa * (1 - xa) * (ya - yb) ^ 2 / K := by
  subst eK
  grind

end CompositionChangeOfABinaryAlloy
